import Mathlib

/-!
# Energy release rate of a straight blister in scaled stress, thickness and modulus

A straight blister of half-width b with clamped sides has buckled from a film of thickness h on a rigid substrate. The film is linear elastic and thin, with small slopes, no pressure difference across it and no strain change along the blister. With compressive residual stress σ, plane-strain modulus E′ and buckling stress σ_c = π²E′h²/(12b²), the energy release rate at each side is G = h(σ − σ_c)(σ + 3σ_c)/(2E′) for σ ≥ σ_c. This formula is taken as given.

tau is σ/σ_c. n is h/h_c, where h_c is the thickness at which buckling sets in for fixed b, σ and E′, and pn is 2E′G/(h_cσ²). ee is E′/E_c, where E_c is the modulus at which buckling sets in for fixed b, σ and h, and pe is 2E_cG/(hσ²).
-/

open Real

namespace EnergyReleaseRateOfAStraight

/-- The energy release rate in units of hσ_c²/(2E′), which is (tau − 1)(tau + 3), equals four times the excess stress ratio tau − 1 plus the square of that excess. -/
theorem scaled_release_rate_in_excess_stress (tau : ℝ) (htau : 0 < tau) :
    (tau - 1) * (tau + 3) = 4 * (tau - 1) + (tau - 1) ^ 2 := by
  ring

/-- Multiplying out the factored energy release rate pn gives n + 2n³ − 3n⁵ in the thickness ratio n. -/
theorem scaled_release_rate_as_thickness_polynomial (n pn : ℝ) (hn : 0 < n) (epn : pn = n * (1 - n ^ 2) * (1 + 3 * n ^ 2)) :
    pn = n + 2 * n ^ 3 - 3 * n ^ 5 := by
  subst epn
  ring

/-- The factored energy release rate pe, written as a sum of terms in the modulus ratio ee, is 1/ee + 2 − 3ee. -/
theorem scaled_release_rate_as_sum_of_modulus_terms (ee pe : ℝ) (hee : 0 < ee) (epe : pe = (1 - ee) * (1 + 3 * ee) / ee) :
    pe = 1 / ee + 2 - 3 * ee := by
  subst epe
  field_simp
  ring

end EnergyReleaseRateOfAStraight
